import Mathlib

/-!
# Dispersion tail corrections in a molecular fluid: steps for pressure, chemical potential and surface tension

A classical fluid of Ns rigid molecules fills volume Vs, with number density n = Ns/Vs. Beyond the cutoff distance a, site–site potentials sum to −Cs/r⁶ per molecular pair and molecules are uncorrelated; this tail leaves the structure unchanged. The tail free energy then equals the tail energy, U_tail = −2π·Cs·Ns²/(3·Vs·a³). If the potentials are also shifted to zero at the cutoff, the correction is 2·U_tail, assuming a cutoff sphere holds the uniform-density number of sites.

For a site pair in a plane, (x, y) is the vector from the first molecular centre to the second, lam scales it, and (hh, m) is the second site's offset from its centre minus the first's.

At a planar interface, p and q are the densities at heights z and z+h or, for a tanh profile of width parameter w, p = tanh((z+h)/w) and q = tanh(z/w).
-/

open Real

namespace DispersionTailCorrectionsInAMolecular

/-- When the centre-to-centre vector (x, y) is scaled by lam at fixed site offsets, the derivative of the site–site distance at lam = 1 is the projection of (x, y) on the site–site direction. This is stated in a plane, for positive x, y, hh and m. -/
theorem site_distance_derivative_under_centre_scaling (hh m x y : ℝ) (hhh : 0 < hh) (hm : 0 < m) (hx : 0 < x) (hy : 0 < y) :
    deriv (fun lam ↦ √((lam * x + hh) ^ 2 + (lam * y + m) ^ 2)) 1 = ((x + hh) * x + (y + m) * y) / √((x + hh) ^ 2 + (y + m) ^ 2) := by
  have hder : HasDerivAt (fun lam ↦ √((lam * x + hh) ^ 2 + (lam * y + m) ^ 2)) _ 1 :=
    (((((hasDerivAt_id' _).mul_const x).add_const hh).fun_pow 2).fun_add ((((hasDerivAt_id' _).mul_const y).add_const m).fun_pow 2)).sqrt (by positivity)
  rw [hder.deriv]
  ring

/-- The derivative of the tail free energy with respect to the number of molecules, at fixed volume and cutoff, is the tail chemical potential −4π·(Ns/Vs)·Cs/(3a³). -/
theorem tail_chemical_potential_from_free_energy (a Cs Ns Vs : ℝ) (ha : 0 < a) (hCs : 0 < Cs) (hNs : 0 < Ns) (hVs : 0 < Vs) :
    deriv (fun Ns ↦ (-2) * π * Cs * Ns ^ 2 / (3 * Vs * a ^ 3)) Ns = (-4) * π * (Ns / Vs) * Cs / (3 * a ^ 3) := by
  have hder : HasDerivAt (fun Ns ↦ (-2) * π * Cs * Ns ^ 2 / (3 * Vs * a ^ 3)) _ Ns :=
    (((hasDerivAt_id' _).fun_pow 2).const_mul ((-2) * π * Cs)).div_const (3 * Vs * a ^ 3)
  rw [hder.deriv]
  ring

/-- The density derivative of the truncated model's pressure correction, U_tail/Vs = −2π·n²·Cs/(3a³), equals n times the density derivative of the tail chemical potential −4π·n·Cs/(3a³). -/
theorem truncated_model_corrections_satisfy_gibbs_duhem (a Cs n : ℝ) (ha : 0 < a) (hCs : 0 < Cs) (hn : 0 < n) :
    deriv (fun n ↦ (-2) * π * n ^ 2 * Cs / (3 * a ^ 3)) n = n * deriv (fun n ↦ (-4) * π * n * Cs / (3 * a ^ 3)) n := by
  have hder1 : HasDerivAt (fun n ↦ (-2) * π * n ^ 2 * Cs / (3 * a ^ 3)) _ n :=
    ((((hasDerivAt_id' _).fun_pow 2).const_mul ((-2) * π)).mul_const Cs).div_const (3 * a ^ 3)
  have hder2 : HasDerivAt (fun n ↦ (-4) * π * n * Cs / (3 * a ^ 3)) _ n :=
    (((hasDerivAt_id' _).const_mul ((-4) * π)).mul_const Cs).div_const (3 * a ^ 3)
  rw [hder1.deriv, hder2.deriv]
  ring

/-- The derivative of the shifted model's free energy correction 2·U_tail with respect to the number of molecules, at fixed volume and cutoff, is four times the tail energy per molecule. -/
theorem shifted_model_chemical_potential_correction (a Cs Ns Vs : ℝ) (ha : 0 < a) (hCs : 0 < Cs) (hNs : 0 < Ns) (hVs : 0 < Vs) :
    deriv (fun Ns ↦ (-4) * π * Cs * Ns ^ 2 / (3 * Vs * a ^ 3)) Ns = 4 * ((-2) * π * (Ns / Vs) * Cs / (3 * a ^ 3)) := by
  have hder : HasDerivAt (fun Ns ↦ (-4) * π * Cs * Ns ^ 2 / (3 * Vs * a ^ 3)) _ Ns :=
    (((hasDerivAt_id' _).fun_pow 2).const_mul ((-4) * π * Cs)).div_const (3 * Vs * a ^ 3)
  rw [hder.deriv]
  ring

/-- The product of the densities p and q at two heights equals p², plus half the difference q² − p², minus half the squared density difference. -/
theorem density_product_decomposition (p q : ℝ) :
    p * q = p ^ 2 + (q ^ 2 - p ^ 2) / 2 - (q - p) ^ 2 / 2 := by
  ring

/-- For any real p and q, such as the values of the tanh function at two heights of the interface, the squared difference equals 2(1 − pq) minus the two terms 1 − p² and 1 − q². -/
theorem squared_profile_difference_decomposition (p q : ℝ) :
    (p - q) ^ 2 = 2 * (1 - p * q) - (1 - p ^ 2) - (1 - q ^ 2) := by
  ring

end DispersionTailCorrectionsInAMolecular
